import Mathlib

/-!
# Ethyl groups shared between Zn adatoms and a Cu surface

Ethyl groups are distributed at equilibrium over two kinds of sites, Zn adatoms and binding places on a Cu surface. Each site holds at most one group, the site free energies do not depend on coverage, and the numbers of sites and of ethyl groups are fixed. f is the number of Zn sites divided by the number of all sites, t the number of ethyl groups divided by the number of all sites, and x the occupied fraction of the Cu sites. With y as the occupied fraction of the Zn sites, the exchange constant is q = y(1 − x)/(x(1 − y)), which gives y = qx/(1 + (q − 1)x). The ethyl balance is fy + (1 − f)x = t. The coefficients of the resulting quadratic in x are a = (1 − f)(q − 1) and b = fq + 1 − f − t(q − 1).
-/

open Real

namespace EthylGroupsSharedBetweenZnAdatoms

/-- With the Zn occupation expressed through the Cu occupation x, the ethyl balance (left side minus t) multiplied by 1 + (q − 1)x equals the quadratic ax² + bx − t. -/
theorem ethyl_balance_mul_denominator_eq_quadratic (f t x q a b : ℝ) (hf : 0 < f) (ht : 0 < t) (hx : 0 < x) (hq : 0 < q)
    (hne : 1 + (q - 1) * x ≠ 0) (ea : a = (1 - f) * (q - 1))
    (eb : b = f * q + 1 - f - t * (q - 1)) :
    (f * q * x / (1 + (q - 1) * x) + (1 - f) * x - t) * (1 + (q - 1) * x) = a * x ^ 2 + b * x - t := by
  subst eb ea
  grind

/-- At full occupation of the Cu sites, x = 1, the quadratic ax² + bx − t has the value q(1 − t). -/
theorem quadratic_at_full_cu_occupation (f t q a b : ℝ) (hf : 0 < f) (ht : 0 < t) (hq : 0 < q) (ea : a = (1 - f) * (q - 1))
    (eb : b = f * q + 1 - f - t * (q - 1)) :
    a + b - t = q * (1 - t) := by
  subst eb ea
  ring

/-- For an exchange constant of 1, the root formula 2t/(b + √(b² + 4at)) for the Cu occupation gives t, the mean number of ethyl groups per site. -/
theorem cu_occupation_formula_at_unit_exchange_constant (f t : ℝ) (hf : 0 < f) (ht : 0 < t)
    (hne : f * 1 + 1 - f - t * (1 - 1) + √((f * 1 + 1 - f - t * (1 - 1)) ^ 2 + 4 * ((1 - f) * (1 - 1)) * t) ≠ 0) :
    2 * t / (f * 1 + 1 - f - t * (1 - 1) + √((f * 1 + 1 - f - t * (1 - 1)) ^ 2 + 4 * ((1 - f) * (1 - 1)) * t)) = t := by
  norm_num

end EthylGroupsSharedBetweenZnAdatoms
